import Mathlib

/-!
# Steady ion-induced desorption yield on unequal adsorption sites

Ar⁺ ions remove O atoms from a tungsten surface while O₂ refills the empty sites. In the steady state, removal and refilling balance at each site; thermal desorption and hopping are neglected. The full-coverage yield of a site (O atoms per ion) is the mean yield times 1 + a, and its sticking probability is the mean one times 1 + b. p is the fraction of empty sites on a surface whose sites all have the mean values. For two equally numerous classes of sites with the same sticking probability, Ym is the mean full-coverage yield and Ym·(1 ± d) are the yields of the classes. The variable x is 1/(s·R), with s the sticking probability and R the ratio of O-atom flux to ion flux.
-/

open Real

namespace SteadyIonInducedDesorptionYieldOn

/-- For positive a and b, the steady yield of a site relative to that of a site with the mean values is 1 plus terms linear in a and b, minus a term proportional to (a − b)² / (1 + p·a + (1 − p)·b). -/
theorem relative_site_yield_eq_linear_part_sub_sq_difference (a b p : ℝ) (ha : 0 < a) (hb : 0 < b) (hp : 0 < p) (hne : 1 + p * a + (1 - p) * b ≠ 0) :
    (1 + a) * (1 + b) / (1 + p * a + (1 - p) * b) = 1 + (1 - p) * a + p * b - p * (1 - p) * (a - b) ^ 2 / (1 + p * a + (1 - p) * b) := by
  grind

/-- The steady yield per ion, averaged over the two classes of sites, has the derivative −Ym²·(1 + d²) with respect to x at x = 0. -/
theorem deriv_two_class_yield_at_zero_inverse_supply (Ym d : ℝ) (hYm : 0 < Ym) (hd : 0 < d) (hne : 1 + Ym * (1 + d) * 0 ≠ 0)
    (hne1 : 1 + Ym * (1 - d) * 0 ≠ 0) :
    deriv (fun x ↦ (Ym * (1 + d) / (1 + Ym * (1 + d) * x) + Ym * (1 - d) / (1 + Ym * (1 - d) * x)) / 2) 0 = (-Ym ^ 2) * (1 + d ^ 2) := by
  have hder : HasDerivAt (fun x ↦ (Ym * (1 + d) / (1 + Ym * (1 + d) * x) + Ym * (1 - d) / (1 + Ym * (1 - d) * x)) / 2) _ 0 :=
    (((hasDerivAt_const _ (Ym * (1 + d))).fun_div (((hasDerivAt_id' _).const_mul (Ym * (1 + d))).const_add 1) (by positivity)).fun_add ((hasDerivAt_const _ (Ym * (1 - d))).fun_div (((hasDerivAt_id' _).const_mul (Ym * (1 - d))).const_add 1) (by positivity))).div_const 2
  rw [hder.deriv]
  ring

end SteadyIonInducedDesorptionYieldOn
